import Mathlib

/-!
# Error variance and neighbour covariance from overlay fit residuals

An overlay map of a wafer is read at 60 sites, on five concentric rings of 12 equally spaced sites, and fitted by least squares with the 15 Zernike terms up to radial order 4. The true map is assumed to lie within these terms. The reading errors have mean zero and equal variance v. Errors at adjacent sites of the same ring have covariance b, and all other pairs are uncorrelated. The number tt is the sum of 2 cos(mπ/6) over the 15 terms, where m is the azimuthal order of each term.

Two sums are formed from the fit residuals. Q₀, the sum of their squares, has expected value 45v − tt·b. Q₁, twice the sum of the products of adjacent residuals, has expected value −tt·v + 90b. Both expected values are taken as premises.
-/

open Real

namespace ErrorVarianceAndNeighbourCovarianceFrom

/-- The expected values of Q₀ and Q₁, weighted by 90 and tt and divided by 45·90 − tt², give the error variance v. -/
theorem error_variance_from_expected_residual_sums (b v tt : ℝ) (hb : 0 < b) (hv : 0 < v) (htt : 0 < tt) (hne : 45 * 90 - tt ^ 2 ≠ 0) :
    (90 * (45 * v - tt * b) + tt * ((-tt) * v + 90 * b)) / (45 * 90 - tt ^ 2) = v := by
  grind

/-- The expected values of Q₀ and Q₁, weighted by tt and 45 and divided by 45·90 − tt², give the covariance b of the errors at adjacent sites. -/
theorem neighbour_covariance_from_expected_residual_sums (b v tt : ℝ) (hb : 0 < b) (hv : 0 < v) (htt : 0 < tt) (hne : 45 * 90 - tt ^ 2 ≠ 0) :
    (tt * (45 * v - tt * b) + 45 * ((-tt) * v + 90 * b)) / (45 * 90 - tt ^ 2) = b := by
  field_simp
  ring

end ErrorVarianceAndNeighbourCovarianceFrom
